import Mathlib

/-!
# Drive current variance of transistors with varying gain and threshold voltage

Each transistor in a population carries the drive current I = B(V_G − V_T)^a. The gate voltage V_G and the exponent a are common to all devices, while the gain B and the threshold voltage V_T vary. Here b is the standard deviation of B divided by its mean, u is the standard deviation of V_T divided by the nominal overdrive V_G − mean(V_T) > 0, and r is the correlation coefficient of B and V_T.

Let X and Y be the deviations of B and V_T from their means, in units of their standard deviations. To first order, the relative deviation of the current is D = bX − auY. Its variance is s² = b² + a²u² − 2arbu, and its covariance with Y is rb − au. The theorems are algebraic identities for these expressions, stated for positive a, b, u and r.
-/

open Real

namespace DriveCurrentVarianceOfTransistorsWith

/-- The variance s² = b² + a²u² − 2arbu of the first-order relative current deviation equals (b − rau)² + (1 − r²)a²u². -/
theorem current_variance_eq_completed_square (a b u r : ℝ) (ha : 0 < a) (hb : 0 < b) (hu : 0 < u) (hr : 0 < r) :
    b ^ 2 + a ^ 2 * u ^ 2 - 2 * a * r * b * u = (b - r * a * u) ^ 2 + (1 - r ^ 2) * a ^ 2 * u ^ 2 := by
  ring

/-- The variance s² of the first-order relative current deviation, minus the square of its covariance rb − au with the standardised threshold deviation, equals b²(1 − r²), which contains neither a nor u. -/
theorem current_variance_sub_squared_threshold_covariance (a b u r : ℝ) (ha : 0 < a) (hb : 0 < b) (hu : 0 < u) (hr : 0 < r) :
    b ^ 2 + a ^ 2 * u ^ 2 - 2 * a * r * b * u - (r * b - a * u) ^ 2 = b ^ 2 * (1 - r ^ 2) := by
  ring

end DriveCurrentVarianceOfTransistorsWith
